import Mathlib

/-!
# The East model: a bound on the finite-size transition point and the equilibrium flip rate

The East model is a chain of M sites, each unexcited or excited (energy J > 0), with an excited boundary site on the left. A site flips only if its left neighbour is excited: up at rate γp, down at rate γ(1 − p). Here γ is the attempt rate and p = x/(1 + x) the equilibrium excitation probability, with x = e^(−J/(k_B T)) the Boltzmann factor at temperature T.

Rs = 2p(1 − p)[1 + (M − 1)p] is the whole chain's equilibrium number of flips per unit time, divided by γ. Per site, this tends to 2p²(1 − p) in a long chain. When trajectories with K flips are weighted by e^(−sK), the bias s at which the flip rate falls to half its equilibrium value is at most 2p/Rs. These results are premises; the theorems rewrite them algebraically.
-/

open Real

namespace TheEastModelABoundOn

/-- With the equilibrium flip rate in units of γ given by Rs = 2p(1 − p)[1 + (M − 1)p] ≠ 0, and p and M positive, the expression 2p/Rs for the upper bound on the half-activity bias equals 1/{(1 − p)[1 + (M − 1)p]}. -/
theorem half_activity_bias_bound_closed_form (p M Rs : ℝ) (hp : 0 < p) (hM : 0 < M) (hne : Rs ≠ 0)
    (hne1 : (1 - p) * (1 + (M - 1) * p) ≠ 0) (eRs : Rs = 2 * p * (1 - p) * (1 + (M - 1) * p)) :
    2 * p / Rs = 1 / ((1 - p) * (1 + (M - 1) * p)) := by
  subst eRs
  field_simp

/-- For a Boltzmann factor x > 0 and p = x/(1 + x), the long-chain equilibrium flip rate per site in units of γ, 2p²(1 − p), equals 2x²/(1 + x)³. -/
theorem flip_rate_per_site_in_terms_of_boltzmann_factor (x : ℝ) (hx : 0 < x) :
    2 * (x / (1 + x)) ^ 2 * (1 - x / (1 + x)) = 2 * x ^ 2 / (1 + x) ^ 3 := by
  field_simp
  ring

end TheEastModelABoundOn
